import Mathlib

/-!
# Algebraic steps toward the Schulten–Gordon recurrence for 3j symbols

Two commuting angular momenta J₂ and J₃, with quantum numbers p = j₂ and r = j₃, couple to total quantum number x = j (ħ = 1). All three are treated as positive reals. Dg = j₂ − j₃ and Sg = j₂ + j₃ + 1.

In the state |j,j⟩, m is the projection of J₂ and j − m that of J₃. The mean of m is mus = μ, taken here as given by (j(j+1) + Dg·Sg)/(2(j+1)). The squared raising-operator elements are α(m) = j₂(j₂+1) − m(m+1) and β(m) = j₃(j₃+1) − (j−m)(j−m+1).

The recurrence in j for f(j) = (j j₂ j₃; m₁ m₂ m₃) follows from the J₂z eigenvalue equation of the product state with projections mb = m₂ and mc = m₃, where m₁ = −mb − mc. The diagonal element of J₂z in the coupled basis is taken as eⱼ = −m₁(j(j+1) + Dg·Sg)/(2j(j+1)).
-/

open Real

namespace AlgebraicStepsTowardTheSchultenGordon

/-- The difference of the squared raising-operator elements is linear in the projection m: β(m) − α(m) = 2(j+1)(m − μ). -/
theorem squared_raising_elements_difference_linear_in_m (x p r m Dg Sg mus : ℝ) (hx : 0 < x) (hp : 0 < p) (hr : 0 < r) (eDg : Dg = p - r)
    (eSg : Sg = p + r + 1) (emus : mus = (x * (x + 1) + Dg * Sg) / (2 * (x + 1))) :
    r * (r + 1) - (x - m) * (x - m + 1) - (p * (p + 1) - m * (m + 1)) = 2 * (x + 1) * (m - mus) := by
  subst emus eSg eDg
  field_simp
  ring

/-- The difference j₂ − μ between j₂ and the mean projection factorises as (j + 1 − Dg)(Sg − j − 1)/(2(j+1)). -/
theorem j2_sub_mean_projection_factorises (x p r Dg Sg mus : ℝ) (hx : 0 < x) (hp : 0 < p) (hr : 0 < r) (eDg : Dg = p - r)
    (eSg : Sg = p + r + 1) (emus : mus = (x * (x + 1) + Dg * Sg) / (2 * (x + 1))) :
    p - mus = (x + 1 - Dg) * (Sg - x - 1) / (2 * (x + 1)) := by
  subst emus eSg eDg
  field_simp
  ring

/-- The sum j₂ + μ + 1, with μ the mean projection, factorises as (j + 1 + Dg)(Sg + j + 1)/(2(j+1)). -/
theorem j2_add_mean_projection_add_one_factorises (x p r Dg Sg mus : ℝ) (hx : 0 < x) (hp : 0 < p) (hr : 0 < r) (eDg : Dg = p - r)
    (eSg : Sg = p + r + 1) (emus : mus = (x * (x + 1) + Dg * Sg) / (2 * (x + 1))) :
    p + mus + 1 = (x + 1 + Dg) * (Sg + x + 1) / (2 * (x + 1)) := by
  subst emus eSg eDg
  field_simp
  ring

/-- The expression 2j(j+1)(2j+1)(eⱼ − m₂) equals −(2j+1){m₁[j₂(j₂+1) − j₃(j₃+1)] − j(j+1)(m₃ − m₂)}, the coefficient of f(j) in the Schulten–Gordon recurrence. -/
theorem recurrence_middle_coefficient_from_diagonal_element (x p r mb mc : ℝ) (hx : 0 < x) (hp : 0 < p) (hr : 0 < r) :
    2 * x * (x + 1) * (2 * x + 1) * ((-((-mb) - mc)) * (x * (x + 1) + (p - r) * (p + r + 1)) / (2 * x * (x + 1)) - mb) = (-(2 * x + 1)) * (((-mb) - mc) * (p * (p + 1) - r * (r + 1)) - x * (x + 1) * (mc - mb)) := by
  field_simp
  ring

end AlgebraicStepsTowardTheSchultenGordon
